import Mathlib

/-!
# Surface field and potential profile in the depletion layer of a MOS capacitor

A uniformly doped p-type semiconductor forms the substrate of an ideal MOS capacitor. In the depletion approximation, ionised acceptors of density N_A are the only charge between the surface and the depletion width w, and the semiconductor is neutral beyond w. The potential, measured from the neutral bulk, is then k(w − x)²/2 at depth x ≤ w, where k = qN_A/ε, q is the elementary charge and ε the permittivity of the semiconductor. The field is minus the derivative of the potential with respect to x.

The second theorem uses dimensionless quantities. The surface potential divided by the thermal voltage φ_t = k_BT/q is z. The depth divided by the length λ = φ_t/E_s is y, where E_s is the surface field. Since λ = w/(2z), the ratio x/w equals y/(2z).
-/

open Real

namespace SurfaceFieldAndPotentialProfileIn

/-- For the parabolic potential of the depletion layer, the electric field at the surface equals twice the surface potential divided by the depletion width. -/
theorem surface_field_eq_two_mul_surface_potential_div_width (k w : ℝ) (hk : 0 < k) (hw : 0 < w) :
    -deriv (fun x ↦ k * (w - x) ^ 2 / 2) 0 = 2 * (k * (w - 0) ^ 2 / 2) / w := by
  have hder : HasDerivAt (fun x ↦ k * (w - x) ^ 2 / 2) _ 0 :=
    ((((hasDerivAt_id' _).const_sub w).fun_pow 2).const_mul k).div_const 2
  rw [hder.deriv]
  field_simp
  ring

/-- The potential at the scaled depth y minus the surface potential, in units of the thermal voltage, is the sum of the linear term −y and the quadratic term y²/(4z). -/
theorem potential_sub_surface_potential_eq_linear_add_quadratic (z y : ℝ) (hz : 0 < z) (hy : 0 < y) :
    z * (1 - y / (2 * z)) ^ 2 - z = (-y) + y ^ 2 / (4 * z) := by
  field_simp
  ring

end SurfaceFieldAndPotentialProfileIn
